import Mathlib

/-!
# Threshold mismatch of a transistor pair with short-range correlation

Two equal transistors have gates of length b and width w. Their local threshold varies randomly, with a Gaussian covariance that falls to 1/e of its peak at the offset ξ. The edge length ξ/√π is called t where it varies and q where it is fixed. For gate sides much larger than ξ, the area term of the variance of the threshold difference is taken as k/(b·w) · (1 − t/b) · (1 − t/w), where k/(b·w) is its value for white noise. Multiplied by the gate area b·w and kept to first order in the edge length, the area term is a straight line in 1/b at fixed w, with intercept k·(1 − q/w) and slope −k·q.
-/

open Real

namespace ThresholdMismatchOfATransistorPair

/-- The derivative of the correction factor (1 − t/b)(1 − t/w) with respect to the edge length t, taken at t = 0, is −(1/b + 1/w). -/
theorem deriv_correlation_factor_at_zero_edge_length (b w : ℝ) (hb : 0 < b) (hw : 0 < w) :
    deriv (fun t ↦ (1 - t / b) * (1 - t / w)) 0 = -(1 / b + 1 / w) := by
  have hder : HasDerivAt (fun t ↦ (1 - t / b) * (1 - t / w)) _ 0 :=
    (((hasDerivAt_id' _).div_const b).const_sub 1).fun_mul (((hasDerivAt_id' _).div_const w).const_sub 1)
  rw [hder.deriv]
  ring

/-- The intercept of the line minus its slope divided by the gate width equals the white-noise coefficient k. -/
theorem white_noise_coefficient_from_intercept_and_slope (q w k : ℝ) (hq : 0 < q) (hw : 0 < w) (hk : 0 < k) :
    k * (1 - q / w) - (-k) * q / w = k := by
  ring

/-- The negative of the slope, divided by the intercept minus the slope over the gate width, equals the edge length q. -/
theorem edge_length_from_intercept_and_slope (q w k : ℝ) (hq : 0 < q) (hw : 0 < w) (hk : 0 < k)
    (hne : k * (1 - q / w) + k * q / w ≠ 0) :
    k * q / (k * (1 - q / w) + k * q / w) = q := by
  grind

end ThresholdMismatchOfATransistorPair
